import Mathlib

/-!
# Rotational energy and entropy of a classical rigid nonlinear molecule

A rigid nonlinear molecule rotates freely and classically at temperature T. Its rotational partition function is taken as given: q = C·T^(3/2), with C = (√π/σ)·(8π²k/h²)^(3/2)·√(I_A·I_B·I_C). Here k is Boltzmann's constant, h is Planck's constant, σ is the symmetry number and I_A, I_B, I_C are the principal moments of inertia about the centre of mass. None of these depends on temperature. The canonical relations, also premises, give the rotational energy per molecule as U = kT²·d(ln q)/dT and the rotational entropy per molecule as S = −dF/dT, with free energy F = −kT·ln q.

In the theorems, tt is the temperature T and cc is the constant C, both positive, so cc * (√tt) ^ 3 is q. The function log is the natural logarithm, and deriv is the derivative with respect to T at fixed C.
-/

open Real

namespace RotationalEnergyAndEntropyOfA

/-- For q = C·T^(3/2) with C and T positive, T²·d(ln q)/dT = 3T/2. This is the rotational energy per molecule divided by k. -/
theorem temperature_sq_mul_deriv_log_partition_function (tt cc : ℝ) (htt : 0 < tt) (hcc : 0 < cc) :
    tt ^ 2 * deriv (fun tt ↦ log (cc * (√tt) ^ 3)) tt = 3 * tt / 2 := by
  have hder : HasDerivAt (fun tt ↦ log (cc * (√tt) ^ 3)) _ tt :=
    ((((hasDerivAt_id' _).sqrt (by positivity)).fun_pow 3).const_mul cc).log (by positivity)
  rw [hder.deriv]
  grind

/-- For q = C·T^(3/2) with C and T positive, d(T·ln q)/dT = ln q + 3/2. This is the rotational entropy per molecule divided by k. -/
theorem deriv_temperature_mul_log_partition_function (tt cc : ℝ) (htt : 0 < tt) (hcc : 0 < cc) :
    deriv (fun tt ↦ tt * log (cc * (√tt) ^ 3)) tt = log (cc * (√tt) ^ 3) + 3 / 2 := by
  have hder : HasDerivAt (fun tt ↦ tt * log (cc * (√tt) ^ 3)) _ tt :=
    (hasDerivAt_id' _).fun_mul (((((hasDerivAt_id' _).sqrt (by positivity)).fun_pow 3).const_mul cc).log (by positivity))
  rw [hder.deriv]
  grind

end RotationalEnergyAndEntropyOfA
